import Mathlib

/-!
# A point mass on a vibrating string: two steps for the frequency equation

A uniform, flexible, undamped string of length Lq, mass Mq and tension Sq is fixed at both ends and vibrates with small amplitude. It carries a point mass m at distance x from one end, which leaves the tension unchanged. On each side of the mass the displacement is sinusoidal with wavenumber k, and the angular frequency ω obeys ω² = Sq·Lq·k²/Mq. Newton's second law equates Sq times the jump in slope at the mass to −mω² times the displacement there.

Write w = m/Mq for the mass ratio, y = x/Lq for the fractional position and q = k·Lq for the dimensionless wavenumber. These premises lead to the frequency equation sin q = w·q·sin(q·y)·sin(q·(1 − y)). The theorems are two algebraic identities concerning its right side.
-/

open Real

namespace APointMassOnAVibrating

/-- With m = w·Mq and ω² = Sq·Lq·k²/Mq, the coefficient mω²/(Sq·k) equals w·k·Lq, the mass ratio times the dimensionless wavenumber. -/
theorem load_coefficient_eq_mass_ratio_mul_dimensionless_wavenumber (w k Lq Sq Mq : ℝ) (hw : 0 < w) (hk : 0 < k) (hLq : 0 < Lq) (hSq : 0 < Sq) (hMq : 0 < Mq) :
    w * Mq * (Sq * Lq * k ^ 2 / Mq) / (Sq * k) = w * k * Lq := by
  field_simp

/-- The factor sin(q·y)·sin(q·(1 − y)) in the frequency equation is unchanged when the fractional position y of the mass is replaced by its mirror image 1 − y. -/
theorem position_factor_mirror_symmetric (y q : ℝ) (hy : 0 < y) (hq : 0 < q) :
    sin (q * (1 - y)) * sin (q * (1 - (1 - y))) = sin (q * y) * sin (q * (1 - y)) := by
  ring

end APointMassOnAVibrating
